import Mathlib

/-!
# Site–site function of a hard sphere and a hard dumbbell

A hard-sphere probe meets a rigid dumbbell of two identical hard sites, with classical statistics, zero density and no external field. Here l is the bond length, lp a changed bond length, a the collision diameter (closest distance between probe and site centres), r the probe's distance from one site, and k a scale factor. The model assumes 0 < l ≤ 2a.

For r > a, the probe clears the other site when the cosine of the angle between bond and probe directions is at most (r²+l²−a²)/(2rl). Averaging over bond directions gives the site–site function g: 0 below r = a, 1 beyond r = a+l, and the layer formula ((r+l)²−a²)/(4rl) between. Its contact value is 1/2+l/(4a). Its cusp strength, the drop in slope at r = a+l, is a/(2l(a+l)). The volume excluded to the probe is 4πa³/3+πa²l−πl³/12. The ratio l/a is the elongation.
-/

open Real

namespace SiteSiteFunctionOfAHard

/-- At contact, r = a, the cosine that bounds the cone of blocked bond directions equals l/(2a). -/
theorem blocked_cone_cosine_at_contact (l a : ℝ) (hl : 0 < l) (ha : 0 < a) :
    (a ^ 2 + l ^ 2 - a ^ 2) / (2 * a * l) = l / (2 * a) := by
  field_simp
  ring

/-- The layer formula for g equals 1 at the outer edge of the layer, r = a + l. -/
theorem layer_formula_eq_one_at_outer_edge (l a : ℝ) (hl : 0 < l) (ha : 0 < a) :
    ((a + l + l) ^ 2 - a ^ 2) / (4 * (a + l) * l) = 1 := by
  field_simp
  ring

/-- The derivative of the layer formula with respect to r is (r² + a² − l²)/(4lr²). -/
theorem layer_formula_slope (r l a : ℝ) (hr : 0 < r) (hl : 0 < l) (ha : 0 < a) :
    deriv (fun r ↦ ((r + l) ^ 2 - a ^ 2) / (4 * r * l)) r = (r ^ 2 + a ^ 2 - l ^ 2) / (4 * l * r ^ 2) := by
  have hder : HasDerivAt (fun r ↦ ((r + l) ^ 2 - a ^ 2) / (4 * r * l)) _ r :=
    ((((hasDerivAt_id' _).add_const l).fun_pow 2).sub_const (a ^ 2)).fun_div (((hasDerivAt_id' _).const_mul 4).mul_const l) (by positivity)
  rw [hder.deriv]
  field_simp
  ring

/-- At r = a + l, the derivative of the layer formula with respect to r equals a/(2l(a + l)), the cusp strength. -/
theorem layer_formula_slope_at_outer_edge (l a : ℝ) (hl : 0 < l) (ha : 0 < a) :
    deriv (fun r ↦ ((r + l) ^ 2 - a ^ 2) / (4 * r * l)) (a + l) = a / (2 * l * (a + l)) := by
  have hder : HasDerivAt (fun r ↦ ((r + l) ^ 2 - a ^ 2) / (4 * r * l)) _ (a + l) :=
    ((((hasDerivAt_id' _).add_const l).fun_pow 2).sub_const (a ^ 2)).fun_div (((hasDerivAt_id' _).const_mul 4).mul_const l) (by positivity)
  rw [hder.deriv]
  field_simp
  ring

/-- The cusp strength a/(2l(a + l)) equals 1/(2l(1 + x)), where x = l/a is the elongation. -/
theorem cusp_strength_in_terms_of_elongation (l a : ℝ) (hl : 0 < l) (ha : 0 < a) :
    a / (2 * l * (a + l)) = 1 / (2 * l * (1 + l / a)) := by
  field_simp

/-- At fixed collision diameter, the derivative of the excluded-volume expression with respect to the bond length is π(a² − l²/4). For l ≤ 2a this is the area of the circle where the spheres of radius a around the two sites meet. -/
theorem excluded_volume_deriv_bond_length (l a : ℝ) (hl : 0 < l) (ha : 0 < a) :
    deriv (fun l ↦ 4 * π * a ^ 3 / 3 + π * a ^ 2 * l - π * l ^ 3 / 12) l = π * (a ^ 2 - l ^ 2 / 4) := by
  have hder : HasDerivAt (fun l ↦ 4 * π * a ^ 3 / 3 + π * a ^ 2 * l - π * l ^ 3 / 12) _ l :=
    (((hasDerivAt_id' _).const_mul (π * a ^ 2)).const_add (4 * π * a ^ 3 / 3)).fun_sub ((((hasDerivAt_id' _).fun_pow 3).const_mul π).div_const 12)
  rw [hder.deriv]
  ring

/-- At fixed collision diameter, the logarithmic derivative of the contact value with respect to the bond length (relative change per relative change) is x/(2 + x), with x = l/a. -/
theorem contact_value_log_deriv_bond_length (l a : ℝ) (hl : 0 < l) (ha : 0 < a) :
    l * deriv (fun l ↦ log (1 / 2 + l / (4 * a))) l = l / a / (2 + l / a) := by
  have hder : HasDerivAt (fun l ↦ log (1 / 2 + l / (4 * a))) _ l :=
    (((hasDerivAt_id' _).div_const (4 * a)).const_add (1 / 2)).log (by positivity)
  rw [hder.deriv]
  field_simp
  ring

/-- At fixed collision diameter, the logarithmic derivative of the cusp strength with respect to the bond length (relative change per relative change) is −(1 + 2x)/(1 + x), with x = l/a. -/
theorem cusp_strength_log_deriv_bond_length (l a : ℝ) (hl : 0 < l) (ha : 0 < a) :
    l * deriv (fun l ↦ log (a / (2 * l * (a + l)))) l = (-(1 + 2 * l / a)) / (1 + l / a) := by
  have hder : HasDerivAt (fun l ↦ log (a / (2 * l * (a + l)))) _ l :=
    ((hasDerivAt_const _ a).fun_div (((hasDerivAt_id' _).const_mul 2).fun_mul ((hasDerivAt_id' _).const_add a)) (by positivity)).log (by positivity)
  rw [hder.deriv]
  field_simp
  ring

/-- At fixed bond length, the logarithmic derivative of the contact value with respect to the collision diameter (relative change per relative change) is −x/(2 + x), with x = l/a. -/
theorem contact_value_log_deriv_collision_diameter (l a : ℝ) (hl : 0 < l) (ha : 0 < a) :
    a * deriv (fun a ↦ log (1 / 2 + l / (4 * a))) a = (-(l / a)) / (2 + l / a) := by
  have hder : HasDerivAt (fun a ↦ log (1 / 2 + l / (4 * a))) _ a :=
    (((hasDerivAt_const _ l).fun_div ((hasDerivAt_id' _).const_mul 4) (by positivity)).const_add (1 / 2)).log (by positivity)
  rw [hder.deriv]
  field_simp
  ring

/-- At fixed bond length, the logarithmic derivative of the cusp strength with respect to the collision diameter (relative change per relative change) is x/(1 + x), with x = l/a. -/
theorem cusp_strength_log_deriv_collision_diameter (l a : ℝ) (hl : 0 < l) (ha : 0 < a) :
    a * deriv (fun a ↦ log (a / (2 * l * (a + l)))) a = l / a / (1 + l / a) := by
  have hder : HasDerivAt (fun a ↦ log (a / (2 * l * (a + l)))) _ a :=
    ((hasDerivAt_id' _).fun_div (((hasDerivAt_id' _).add_const l).const_mul (2 * l)) (by positivity)).log (by positivity)
  rw [hder.deriv]
  field_simp
  ring

/-- The layer formula is unchanged when the distance r, the bond length l and the collision diameter a are all multiplied by the same positive factor k. -/
theorem layer_formula_scale_invariant (r l a k : ℝ) (hr : 0 < r) (hl : 0 < l) (ha : 0 < a) (hk : 0 < k) :
    ((k * r + k * l) ^ 2 - (k * a) ^ 2) / (4 * k * r * k * l) = ((r + l) ^ 2 - a ^ 2) / (4 * r * l) := by
  field_simp

/-- Changing the bond length from l to lp at fixed r and a changes the layer formula by ((lp − l)/(4r))·(1 − (r² − a²)/(l·lp)). -/
theorem layer_formula_change_with_bond_length (r l a lp : ℝ) (hr : 0 < r) (hl : 0 < l) (ha : 0 < a) (hlp : 0 < lp) :
    ((r + lp) ^ 2 - a ^ 2) / (4 * r * lp) - ((r + l) ^ 2 - a ^ 2) / (4 * r * l) = (lp - l) / (4 * r) * (1 - (r ^ 2 - a ^ 2) / (l * lp)) := by
  field_simp
  ring

end SiteSiteFunctionOfAHard
